import Mathlib

/-!
# Maxwell–Wagner relaxation of a two-layer dielectric

Two uniform, linear, ohmic dielectric layers lie in series between electrodes that add no impedance, with the field normal to the layers. Layers 1 and 2 have relative permittivities a1 and a2, conductivities g1 and g2, all independent of frequency, and thicknesses h1 and h2. The thickness-weighted sums are SP = a1·h2 + a2·h1 and SQ = g1·h2 + g2·h1.

The effective relative permittivity of the stack contains a Debye term with relaxation strength Δε = (h1 + h2)·h1·h2·(a1·g2 − a2·g1)²/(SP·SQ²) and relaxation time τ = ε₀·SP/SQ, where ε₀ is the vacuum permittivity. The variable z is ωτ, the angular frequency of the voltage times the relaxation time. The Debye term contributes Δε·z/(1 + z²) to the dielectric loss ε″.
-/

open Real

namespace MaxwellWagnerRelaxationOfATwo

/-- The difference a1·SQ − g1·SP equals the thickness of layer 1 times the mismatch a1·g2 − a2·g1 of the two layers. -/
theorem layer_one_difference_eq_thickness_mul_mismatch (a1 a2 g1 g2 h1 h2 SP SQ : ℝ) (ha1 : 0 < a1) (ha2 : 0 < a2) (hg1 : 0 < g1) (hg2 : 0 < g2)
    (hh1 : 0 < h1) (hh2 : 0 < h2) (eSP : SP = a1 * h2 + a2 * h1)
    (eSQ : SQ = g1 * h2 + g2 * h1) :
    a1 * SQ - g1 * SP = h1 * (a1 * g2 - a2 * g1) := by
  subst eSQ eSP
  ring

/-- The difference g2·SP − a2·SQ equals the thickness of layer 2 times the same mismatch a1·g2 − a2·g1. -/
theorem layer_two_difference_eq_thickness_mul_mismatch (a1 a2 g1 g2 h1 h2 SP SQ : ℝ) (ha1 : 0 < a1) (ha2 : 0 < a2) (hg1 : 0 < g1) (hg2 : 0 < g2)
    (hh1 : 0 < h1) (hh2 : 0 < h2) (eSP : SP = a1 * h2 + a2 * h1)
    (eSQ : SQ = g1 * h2 + g2 * h1) :
    g2 * SP - a2 * SQ = h2 * (a1 * g2 - a2 * g1) := by
  subst eSQ eSP
  ring

/-- When layer 2 has the conductivity g1·a2/a1, the relaxation strength Δε of the stack is zero. -/
theorem relaxation_strength_eq_zero_of_matched_conductivity (a1 a2 g1 h1 h2 : ℝ) (ha1 : 0 < a1) (ha2 : 0 < a2) (hg1 : 0 < g1) (hh1 : 0 < h1)
    (hh2 : 0 < h2) :
    (h1 + h2) * h1 * h2 * (a1 * (g1 * a2 / a1) - a2 * g1) ^ 2 / ((a1 * h2 + a2 * h1) * (g1 * h2 + g1 * a2 / a1 * h1) ^ 2) = 0 := by
  field_simp
  ring

/-- For positive z, the derivative of the Debye loss factor z/(1 + z²) with respect to z is (1 − z²)/(1 + z²)². -/
theorem deriv_debye_loss_factor (z : ℝ) (hz : 0 < z) :
    deriv (fun z ↦ z / (1 + z ^ 2)) z = (1 - z ^ 2) / (1 + z ^ 2) ^ 2 := by
  have hder : HasDerivAt (fun z ↦ z / (1 + z ^ 2)) _ z :=
    (hasDerivAt_id' _).fun_div (((hasDerivAt_id' _).fun_pow 2).const_add 1) (by positivity)
  rw [hder.deriv]
  ring

end MaxwellWagnerRelaxationOfATwo
